import Mathlib

/-!
# Diffusion, stress and cracking in a lithium-storing sphere

An isotropic, linearly elastic sphere of radius Rs with a traction-free surface takes up lithium, an ideal lattice gas with mobility proportional to the vacant site fraction. Es is Young's modulus, ns Poisson's ratio, Os lithium's partial molar volume, cc its concentration, Cs the total site concentration and RT the gas constant times temperature. The constant molar flux into the surface is js, the effective diffusivity, taken as constant, is Ds, and r is the distance from the centre.

t is the elapsed time in the concentration profile; for cracks it is the insertion time, in which the mean concentration rises by k2. Gs is the maximum, over crack radii, of the energy released per new crack area by a flat circular central crack, using the steady stress of the uncracked sphere and the stress-intensity formula for an unbounded body. With peak tension σ, Gs = k1·σ²·Rs/Es, where k1 is dimensionless.
-/

open Real

namespace DiffusionStressAndCrackingInA

/-- The derivative of the concentration-dependent part of the chemical potential, stress included, with respect to concentration, times cc·(1 − cc/Cs)/RT, equals 1 plus a stress term proportional to Os². -/
theorem stress_enhanced_diffusion_factor (Es Os ns cc Cs RT : ℝ) (hEs : 0 < Es) (hOs : 0 < Os) (hns : 0 < ns) (hcc : 0 < cc)
    (hCs : 0 < Cs) (hRT : 0 < RT) (hne : Cs - cc ≠ 0) (hne1 : 9 * (1 - ns) ≠ 0)
    (hne2 : 9 * (1 - ns) * RT ≠ 0) :
    cc * (1 - cc / Cs) / RT * deriv (fun cc ↦ RT * log (cc / (Cs - cc)) + 2 * Es * Os ^ 2 * cc / (9 * (1 - ns))) cc = 1 + 2 * Es * Os ^ 2 * cc * (1 - cc / Cs) / (9 * (1 - ns) * RT) := by
  have hder : HasDerivAt (fun cc ↦ RT * log (cc / (Cs - cc)) + 2 * Es * Os ^ 2 * cc / (9 * (1 - ns))) _ cc :=
    ((((hasDerivAt_id' _).fun_div ((hasDerivAt_id' _).const_sub Cs) hne).log (by positivity)).const_mul RT).fun_add (((hasDerivAt_id' _).const_mul (2 * Es * Os ^ 2)).div_const (9 * (1 - ns)))
  rw [hder.deriv]
  field_simp
  ring

/-- For the parabolic concentration profile, the effective diffusivity times the radial concentration gradient at the surface equals the imposed inward flux js. -/
theorem parabolic_profile_meets_surface_flux (t Rs js Ds : ℝ) (ht : 0 < t) (hRs : 0 < Rs) (hjs : 0 < js) (hDs : 0 < Ds) :
    Ds * deriv (fun r ↦ 3 * js * t / Rs + js * r ^ 2 / (2 * Ds * Rs)) Rs = js := by
  have hder : HasDerivAt (fun r ↦ 3 * js * t / Rs + js * r ^ 2 / (2 * Ds * Rs)) _ Rs :=
    ((((hasDerivAt_id' _).fun_pow 2).const_mul js).div_const (2 * Ds * Rs)).const_add (3 * js * t / Rs)
  rw [hder.deriv]
  field_simp
  ring

/-- When the flux is set by a given concentration change in a given insertion time, the maximum energy release rate of a central crack is proportional to the fifth power of the sphere's radius. -/
theorem max_energy_release_rate_scales_as_radius_pow_five (t Rs Es Os ns Ds k1 k2 Gs : ℝ) (ht : 0 < t) (hRs : 0 < Rs) (hEs : 0 < Es) (hOs : 0 < Os)
    (hns : 0 < ns) (hDs : 0 < Ds) (hk1 : 0 < k1) (hk2 : 0 < k2)
    (hne : 15 * (1 - ns) * Ds ≠ 0) (hne1 : 45 * (1 - ns) * Ds * t ≠ 0)
    (eGs : Gs = k1 * (Es * Os * (k2 * Rs / (3 * t)) * Rs / (15 * (1 - ns) * Ds)) ^ 2 * Rs / Es) :
    Gs = k1 * Es * (Os * k2 / (45 * (1 - ns) * Ds * t)) ^ 2 * Rs ^ 5 := by
  subst eGs
  field_simp
  ring

/-- Doubling the sphere's radius at the same insertion time and concentration change makes the maximum energy release rate of a central crack 32 times as large. -/
theorem doubling_radius_multiplies_max_energy_release_rate_by_32 (t Rs Es Os ns Ds k1 k2 Gs : ℝ) (ht : 0 < t) (hRs : 0 < Rs) (hEs : 0 < Es) (hOs : 0 < Os)
    (hns : 0 < ns) (hDs : 0 < Ds) (hk1 : 0 < k1) (hk2 : 0 < k2)
    (hne : 15 * (1 - ns) * Ds ≠ 0)
    (eGs : Gs = k1 * (Es * Os * (k2 * Rs / (3 * t)) * Rs / (15 * (1 - ns) * Ds)) ^ 2 * Rs / Es) :
    k1 * (Es * Os * (k2 * (2 * Rs) / (3 * t)) * (2 * Rs) / (15 * (1 - ns) * Ds)) ^ 2 * (2 * Rs) / Es = 32 * Gs := by
  subst eGs
  ring

end DiffusionStressAndCrackingInA
